import Mathlib

/-!
# Slope of the edge ridges in a selectively grown stripe

A crystal grows in a long mask opening of width w; x runs across the stripe, with the centre at 0 and the edges at ±w/2. Adatoms reach the nearly flat top face from the vapour at a uniform flux Fd (per area and time) and across each edge at an influx Jin (per edge length and time). They diffuse with coefficient D and are incorporated after a mean lifetime τ, without desorbing, each adding a volume Om of solid. The incorporation length is ls = √(Dτ).

The steady adatom balance gives the thickness after a growth time t, neglecting the start-up transient:

h(x) = Om·(Fd + (Jin/ls)·cosh(x/ls)/sinh(w/(2·ls)))·t.

The theorems take this profile as given and compute its slope dh/dx at fixed t. The quantities w, ls, Jin, Fd, t and Om are positive.
-/

open Real

namespace SlopeOfTheEdgeRidgesIn

/-- At a position x > 0, the slope dh/dx of the thickness profile is (Om·Jin·t/ls²)·sinh(x/ls)/sinh(w/(2·ls)). -/
theorem slope_of_thickness_profile (x w ls Jin Fd t Om : ℝ) (hx : 0 < x) (hw : 0 < w) (hls : 0 < ls) (hJin : 0 < Jin)
    (hFd : 0 < Fd) (ht : 0 < t) (hOm : 0 < Om) :
    deriv (fun x ↦ Om * (Fd + Jin / ls * cosh (x / ls) / sinh (w / (2 * ls))) * t) x = Om * Jin * t / ls ^ 2 * sinh (x / ls) / sinh (w / (2 * ls)) := by
  have hder : HasDerivAt (fun x ↦ Om * (Fd + Jin / ls * cosh (x / ls) / sinh (w / (2 * ls))) * t) _ x :=
    ((((((hasDerivAt_id' _).div_const ls).cosh.const_mul (Jin / ls)).div_const (sinh (w / (2 * ls)))).const_add Fd).const_mul Om).mul_const t
  rw [hder.deriv]
  ring

/-- At the edge x = w/2, the slope dh/dx of the thickness profile is Om·Jin·t/ls², which does not depend on the width w. -/
theorem edge_slope_independent_of_width (w ls Jin Fd t Om : ℝ) (hw : 0 < w) (hls : 0 < ls) (hJin : 0 < Jin) (hFd : 0 < Fd)
    (ht : 0 < t) (hOm : 0 < Om) :
    deriv (fun x ↦ Om * (Fd + Jin / ls * cosh (x / ls) / sinh (w / (2 * ls))) * t) (w / 2) = Om * Jin * t / ls ^ 2 := by
  have hder : HasDerivAt (fun x ↦ Om * (Fd + Jin / ls * cosh (x / ls) / sinh (w / (2 * ls))) * t) _ (w / 2) :=
    ((((((hasDerivAt_id' _).div_const ls).cosh.const_mul (Jin / ls)).div_const (sinh (w / (2 * ls)))).const_add Fd).const_mul Om).mul_const t
  rw [hder.deriv]
  field_simp

end SlopeOfTheEdgeRidgesIn
